import Mathlib

/-!
# Saturation voltage of an npn transistor with stored base charge

An npn transistor in saturation is described by the Ebers–Moll equations, with both junction exponentials much larger than one and series resistances left out. Bf and Br are the forward and reverse common-emitter current gains at low injection, and Br / (1 + Br) is the reverse common-base gain. fb is the forced gain I_C/I_B, with both currents counted as positive into the device. gs is the hole charge in the neutral base divided by its low-injection value. It divides only the transport current between emitter and collector, while the two base-current terms stay unchanged. The logarithm is then V_CE/V_T, the intrinsic collector–emitter voltage over the thermal voltage V_T = k_B·T/q.
-/

open Real

namespace SaturationVoltageOfAnNpnTransistor

/-- For constant gains, the ratio exp(V_CE/V_T) written with the reverse common-base gain equals the form written with the reverse common-emitter gain. -/
theorem saturation_ratio_common_base_eq_common_emitter (Bf Br fb : ℝ) (hBf : 0 < Bf) (hBr : 0 < Br) (hfb : 0 < fb)
    (hne : Br / (1 + Br) * (1 - fb / Bf) ≠ 0) (hne1 : 1 - fb / Bf ≠ 0) :
    (1 + (1 - Br / (1 + Br)) * fb) / (Br / (1 + Br) * (1 - fb / Bf)) = (1 + (1 + fb) / Br) / (1 - fb / Bf) := by
  field_simp
  ring

/-- At fixed forced gain, the derivative of V_CE/V_T with respect to the relative base charge gs, taken at gs = 1, is (1 + fb)/(Br + 1 + fb) + fb/(Bf − fb). -/
theorem deriv_saturation_voltage_wrt_base_charge_at_one (Bf Br fb : ℝ) (hBf : 0 < Bf) (hBr : 0 < Br) (hfb : 0 < fb) (hne : 1 - fb * 1 / Bf ≠ 0)
    (hne1 : Bf - fb ≠ 0) :
    deriv (fun gs ↦ log ((1 + (1 + fb) * gs / Br) / (1 - fb * gs / Bf))) 1 = (1 + fb) / (Br + 1 + fb) + fb / (Bf - fb) := by
  have hder : HasDerivAt (fun gs ↦ log ((1 + (1 + fb) * gs / Br) / (1 - fb * gs / Bf))) _ 1 :=
    (((((hasDerivAt_id' _).const_mul (1 + fb)).div_const Br).const_add 1).fun_div ((((hasDerivAt_id' _).const_mul fb).div_const Bf).const_sub 1) (by positivity)).log (by positivity)
  rw [hder.deriv]
  field_simp
  ring

end SaturationVoltageOfAnNpnTransistor
